import Mathlib

/-!
# Bending of a resonant scanning mirror under its own inertia

A uniform rectangular mirror (half-width a, thickness t, density ρ, Young's modulus E) oscillates about its central axis with angular amplitude θ and angular frequency ω. Strips perpendicular to the axis bend as linear, undamped Euler–Bernoulli beams with free edges.

The variable x is the distance from the axis divided by a. In the quasistatic approximation, where the inertial load is that of the rigid rotation, the bending amplitude in units of ρω²θa⁵/(Et²) is ush = x⁵/10 − x³ + 2x².

Without this approximation, the total displacement amplitude in units of θa is

Z(x) = [sinh bx + sin bx + P(cosh bx − cos bx) + Q(sinh bx − sin bx)]/(2b),

where b = (12ρω²a⁴/(Et²))^(1/4), P = (sin b cosh b − cos b sinh b)/D, Q = −sin b sinh b/D and D = 1 + cos b cosh b. Both shapes are taken as given.
-/

open Real

namespace BendingOfAResonantScanningMirror

/-- For x > 0, the square of the quasistatic bending shape ush = x⁵/10 − x³ + 2x² equals x¹⁰/100 − x⁸/5 + 2x⁷/5 + x⁶ − 4x⁵ + 4x⁴. -/
theorem quasistatic_bending_shape_squared (x ush : ℝ) (hx : 0 < x) (eush : ush = x ^ 5 / 10 - x ^ 3 + 2 * x ^ 2) :
    ush ^ 2 = x ^ 10 / 100 - x ^ 8 / 5 + 2 * x ^ 7 / 5 + x ^ 6 - 4 * x ^ 5 + 4 * x ^ 4 := by
  subst eush
  ring

/-- For b > 0 and away from the bending resonances (1 + cos b cosh b ≠ 0), the dynamic displacement amplitude vanishes on the rotation axis, stated as 1 + Z(0) = 1. -/
theorem dynamic_displacement_vanishes_on_axis (b : ℝ) (hb : 0 < b) (hne : 1 + cos b * cosh b ≠ 0) :
    1 + (sinh (b * 0) + sin (b * 0) + (sin b * cosh b - cos b * sinh b) / (1 + cos b * cosh b) * (cosh (b * 0) - cos (b * 0)) + (-sin b) * sinh b / (1 + cos b * cosh b) * (sinh (b * 0) - sin (b * 0))) / (2 * b) = 1 := by
  norm_num

end BendingOfAResonantScanningMirror
